import Mathlib

/-!
# Free sites and reaction order in silicon growth from silane

A silicon film grows from silane, SiH₄, on a surface whose sites are either free or hold one hydrogen atom. Sites are occupied independently of one another, and a molecule needs two neighbouring free sites to adsorb. It then breaks up quickly and irreversibly, leaving its four hydrogen atoms on surface sites. Hydrogen leaves as H₂ at a rate of first order in its coverage, and the surface is in steady state.

The dimensionless load is a = 4SF/(kN). Here F is the flux of silane molecules, S their reaction probability on a bare surface, N the number of sites per area, and k the desorption rate constant, counted in hydrogen atoms. The steady-state fraction of free sites is vs. The reaction order, the slope of the logarithm of the growth rate against ln F at fixed temperature, is vs/(2 − vs).
-/

open Real

namespace FreeSitesAndReactionOrderIn

/-- For a positive load a, the free-site fraction vs = 2/(1 + √(1 + 4a)) satisfies the steady-state hydrogen balance a·vs² + vs = 1. -/
theorem free_site_fraction_satisfies_hydrogen_balance (a vs : ℝ) (ha : 0 < a) (evs : vs = 2 / (1 + √(1 + 4 * a))) :
    a * vs ^ 2 + vs = 1 := by
  subst evs
  grind

/-- For a positive load a and the free-site fraction vs = 2/(1 + √(1 + 4a)), the reaction order vs/(2 − vs) equals 1/√(1 + 4a). -/
theorem reaction_order_eq_one_div_sqrt_one_add_four_mul_load (a vs : ℝ) (ha : 0 < a) (hne : 2 - vs ≠ 0) (evs : vs = 2 / (1 + √(1 + 4 * a))) :
    vs / (2 - vs) = 1 / √(1 + 4 * a) := by
  subst evs
  grind

end FreeSitesAndReactionOrderIn
